import Mathlib

/-!
# Chlorine gettering: metal transport through the surface oxide of a silicon wafer

Dissolved metal leaves a silicon wafer through an oxide film of thickness hs, where its diffusivity is a constant Ds. The coordinate z runs from 0 at the silicon, where local equilibrium holds, to hs at the gas, where chlorine removes metal irreversibly with first-order rate constant ks. With b = ks·hs/Ds, the steady film concentration divided by its value at z = 0 is g(z) = (1+b(1−z/hs))/(1+b). A mode decaying as exp(−λt) has the film profile cos(qu) + (b/q)·sin(qu), where u = 1−z/hs and q = hs·√(λ/Ds). The film's response time is its storage length (the oxide-to-silicon partition coefficient times ∫g² dz across the film) divided by the steady removal velocity (flux per concentration at the silicon surface). In units of hs²/Ds, this time is (1+b+b²/3)/(b(1+b)).
-/

open Real

namespace ChlorineGetteringMetalTransportThroughThe

/-- The diffusive flux −Ds·g′(z) of the normalised steady profile equals ks/(1 + ks·hs/Ds), independent of the position z > 0. -/
theorem steady_diffusive_flux_through_film (z hs Ds ks : ℝ) (hz : 0 < z) (hhs : 0 < hs) (hDs : 0 < Ds) (hks : 0 < ks) :
    (-Ds) * deriv (fun z ↦ (1 + ks * hs / Ds * (1 - z / hs)) / (1 + ks * hs / Ds)) z = ks / (1 + ks * hs / Ds) := by
  have hder : HasDerivAt (fun z ↦ (1 + ks * hs / Ds * (1 - z / hs)) / (1 + ks * hs / Ds)) _ z :=
    (((((hasDerivAt_id' _).div_const hs).const_sub 1).const_mul (ks * hs / Ds)).const_add 1).div_const (1 + ks * hs / Ds)
  rw [hder.deriv]
  field_simp

/-- For the normalised steady profile, the removal flux ks·g(hs) at the gas side equals the reciprocal of the sum of the reaction resistance 1/ks and the diffusion resistance hs/Ds. -/
theorem steady_removal_flux_as_series_resistances (hs Ds ks : ℝ) (hhs : 0 < hs) (hDs : 0 < Ds) (hks : 0 < ks) :
    ks * ((1 + ks * hs / Ds * (1 - hs / hs)) / (1 + ks * hs / Ds)) = 1 / (1 / ks + hs / Ds) := by
  field_simp
  ring

/-- At the silicon interface, u = 1, the derivative of the mode profile cos(qu) + (b/q)·sin(qu) with respect to u is b·cos q − q·sin q. -/
theorem film_mode_slope_at_silicon_interface (b q : ℝ) (hb : 0 < b) (hq : 0 < q) :
    deriv (fun u ↦ cos (q * u) + b / q * sin (q * u)) 1 = b * cos q - q * sin q := by
  have hder : HasDerivAt (fun u ↦ cos (q * u) + b / q * sin (q * u)) _ 1 :=
    ((hasDerivAt_id' _).const_mul q).cos.fun_add (((hasDerivAt_id' _).const_mul q).sin.const_mul (b / q))
  rw [hder.deriv]
  field_simp
  ring

/-- For b > 0, the film's response time in units of hs²/Ds, minus 1/3, equals (1 + 2b/3)/(b(1 + b)). -/
theorem scaled_response_time_minus_one_third (b : ℝ) (hb : 0 < b) :
    (1 + b + b ^ 2 / 3) / (b * (1 + b)) - 1 / 3 = (1 + 2 * b / 3) / (b * (1 + b)) := by
  field_simp
  ring

end ChlorineGetteringMetalTransportThroughThe
